import Mathlib

/-!
# End voltage of a free-running buck converter over a trial period

A comparator-switched buck converter without a clock feeds an inductance L in series with a load R. The load voltage v obeys th · dv/dt = u − v, where th = L/R is the time constant and the switch-node voltage u equals the supply voltage sv in the on state and 0 in the off state. A trial period starts in the on state at load voltage x and exceeds the natural period by the time d. After the natural period the load voltage is back at x in the on state, and it rises for the remaining time d without reaching the upper switching threshold. Fsym = sv − (sv − x)·exp(−d/th) is the load voltage at the end of the trial period. The derivative of this expression with respect to x, at fixed d, is the monodromy factor.
-/

open Real

namespace EndVoltageOfAFreeRunning

/-- The derivative of the end voltage with respect to the excess time d equals (sv − Fsym)/th, the on-state rate of voltage change at the end voltage. -/
theorem deriv_end_voltage_wrt_excess_time (x sv th d Fsym : ℝ) (hx : 0 < x) (hsv : 0 < sv) (hth : 0 < th) (hd : 0 < d)
    (eFsym : Fsym = sv - (sv - x) * exp ((-d) / th)) :
    deriv (fun d ↦ sv - (sv - x) * exp ((-d) / th)) d = (sv - Fsym) / th := by
  subst eFsym
  have hder : HasDerivAt (fun d ↦ sv - (sv - x) * exp ((-d) / th)) _ d :=
    (((hasDerivAt_id' _).fun_neg.div_const th).exp.const_mul (sv - x)).const_sub sv
  rw [hder.deriv]
  ring

/-- The monodromy factor times the on-state rate of voltage change at the start voltage x equals the on-state rate at the end voltage Fsym. -/
theorem monodromy_mul_start_rate_eq_end_rate (x sv th d Fsym : ℝ) (hx : 0 < x) (hsv : 0 < sv) (hth : 0 < th) (hd : 0 < d)
    (eFsym : Fsym = sv - (sv - x) * exp ((-d) / th)) :
    deriv (fun x ↦ sv - (sv - x) * exp ((-d) / th)) x * (sv - x) / th = (sv - Fsym) / th := by
  subst eFsym
  have hder : HasDerivAt (fun x ↦ sv - (sv - x) * exp ((-d) / th)) _ x :=
    (((hasDerivAt_id' _).const_sub sv).mul_const (exp ((-d) / th))).const_sub sv
  rw [hder.deriv]
  ring

end EndVoltageOfAFreeRunning
